import Mathlib

/-!
# Free energy of a spherical pore with trapped gas

An isolated spherical pore in an incompressible sintered metal closes at radius R0 with gas at pressure P0 inside. The gas is ideal and insoluble, the temperature is constant, and the external pressure is zero. The pore stays spherical, and its surface free energy per area G is isotropic and constant. The variable x = r/R0 is the pore radius r divided by the radius at closure. Up to a constant, the free energy is the surface energy 4π·G·(x·R0)² plus the work of compressing the gas, −4π·P0·R0³·log x, where log is the natural logarithm. B stands for P0·R0/(2G), the ratio of the gas pressure P0 to the capillary pressure 2G/R0 at closure. The quantities x, R0, P0, G and B are all positive.
-/

open Real

namespace FreeEnergyOfASphericalPore

/-- The free energy of the pore at radius x·R0, divided by the surface energy at closure 4π·G·R0², equals x² − 2·(P0·R0/(2G))·log x. -/
theorem pore_free_energy_in_dimensionless_form (x R0 P0 G : ℝ) (hx : 0 < x) (hR0 : 0 < R0) (hP0 : 0 < P0) (hG : 0 < G) :
    (4 * π * G * (x * R0) ^ 2 - 4 * π * P0 * R0 ^ 3 * log x) / (4 * π * G * R0 ^ 2) = x ^ 2 - 2 * (P0 * R0 / (2 * G)) * log x := by
  field_simp

/-- The derivative of the dimensionless free energy x² − 2B·log x with respect to the relative radius x is (2/x)·(x² − B). -/
theorem derivative_of_dimensionless_free_energy (x B : ℝ) (hx : 0 < x) (hB : 0 < B) :
    deriv (fun x ↦ x ^ 2 - 2 * B * log x) x = 2 / x * (x ^ 2 - B) := by
  have hder : HasDerivAt (fun x ↦ x ^ 2 - 2 * B * log x) _ x :=
    ((hasDerivAt_id' _).fun_pow 2).fun_sub (((hasDerivAt_id' _).log (by positivity)).const_mul (2 * B))
  rw [hder.deriv]
  field_simp
  ring

end FreeEnergyOfASphericalPore
